import Mathlib

/-!
# Pressure sharing on a polished array of metal and oxide stripes

Alternating metal and oxide stripes are polished by an elastic pad in full contact, at uniform sliding speed and fixed mean pressure P. Preston's law holds locally: the removal rate is proportional to pressure. Ds is the fraction of the area covered by metal, and the selectivity Ss is the ratio of the metal's Preston coefficient to the oxide's. In the steady state both materials recede at one common rate. With Q = Ds + (1 − Ds)·Ss, the pressure is then P/Q on the metal and Ss·P/Q on the oxide, and the common rate is Ss/Q times the rate of blanket oxide at pressure P. The pressure contrast (Ss − 1)/Q is the oxide pressure minus the metal pressure, divided by P. The variable y stands for 1/Ss. The theorems are algebra and calculus steps on these expressions, with denominators assumed nonzero.
-/

open Real

namespace PressureSharingOnAPolishedArray

/-- The relative pressures 1/Q on the metal and Ss/Q on the oxide, weighted by the area fractions Ds and 1 − Ds, add up to 1. -/
theorem steady_pressures_satisfy_load_balance (Ss Ds : ℝ) (hSs : 0 < Ss) (hDs : 0 < Ds) (hne : Ds + (1 - Ds) * Ss ≠ 0) :
    Ds / (Ds + (1 - Ds) * Ss) + (1 - Ds) * Ss / (Ds + (1 - Ds) * Ss) = 1 := by
  field_simp

/-- The relative excess Ss/Q − 1 of the common recession rate over the blanket oxide rate equals the metal fraction times the pressure contrast. -/
theorem erosion_rate_eq_metal_fraction_mul_contrast (Ss Ds : ℝ) (hSs : 0 < Ss) (hDs : 0 < Ds) (hne : Ds + (1 - Ds) * Ss ≠ 0) :
    Ss / (Ds + (1 - Ds) * Ss) - 1 = Ds * (Ss - 1) / (Ds + (1 - Ds) * Ss) := by
  grind

/-- The pressure contrast equals (1 − 1/Q)/(1 − Ds), where 1/Q is the metal pressure divided by P. -/
theorem contrast_in_terms_of_metal_pressure (Ss Ds : ℝ) (hSs : 0 < Ss) (hDs : 0 < Ds) (hne : Ds + (1 - Ds) * Ss ≠ 0)
    (hne1 : 1 - Ds ≠ 0) :
    (Ss - 1) / (Ds + (1 - Ds) * Ss) = (1 - 1 / (Ds + (1 - Ds) * Ss)) / (1 - Ds) := by
  grind

/-- The pressure contrast equals −(1 − Ss/Q)/Ds, where Ss/Q is the oxide pressure divided by P. -/
theorem contrast_in_terms_of_oxide_pressure (Ss Ds : ℝ) (hSs : 0 < Ss) (hDs : 0 < Ds) (hne : Ds + (1 - Ds) * Ss ≠ 0) :
    (Ss - 1) / (Ds + (1 - Ds) * Ss) = (-(1 - Ss / (Ds + (1 - Ds) * Ss))) / Ds := by
  grind

/-- Written in the inverse selectivity y, the pressure contrast is (1 − y)/(Ds·y + 1 − Ds). Its derivative with respect to y at y = 0 is −1/(1 − Ds)². -/
theorem contrast_deriv_in_inverse_selectivity_at_zero (Ds : ℝ) (hDs : 0 < Ds) (hne : Ds * 0 + 1 - Ds ≠ 0) (hne1 : (1 - Ds) ^ 2 ≠ 0) :
    deriv (fun y ↦ (1 - y) / (Ds * y + 1 - Ds)) 0 = (-1) / (1 - Ds) ^ 2 := by
  have hder : HasDerivAt (fun y ↦ (1 - y) / (Ds * y + 1 - Ds)) _ 0 :=
    ((hasDerivAt_id' _).const_sub 1).fun_div ((((hasDerivAt_id' _).const_mul Ds).add_const 1).sub_const Ds) (by positivity)
  rw [hder.deriv]
  ring

/-- The derivative of the pressure contrast with respect to the selectivity at Ss = 0 is 1/Ds². -/
theorem contrast_deriv_in_selectivity_at_zero (Ds : ℝ) (hDs : 0 < Ds) (hne : Ds + (1 - Ds) * 0 ≠ 0) :
    deriv (fun Ss ↦ (Ss - 1) / (Ds + (1 - Ds) * Ss)) 0 = 1 / Ds ^ 2 := by
  have hder : HasDerivAt (fun Ss ↦ (Ss - 1) / (Ds + (1 - Ds) * Ss)) _ 0 :=
    ((hasDerivAt_id' _).sub_const 1).fun_div (((hasDerivAt_id' _).const_mul (1 - Ds)).const_add Ds) (by positivity)
  rw [hder.deriv]
  ring

/-- At the selectivity 1 + 1/(1 − Ds), the pressure contrast is half of 1/(1 − Ds). -/
theorem contrast_at_upper_crossover_selectivity (Ds : ℝ) (hDs : 0 < Ds) (hne : Ds + (1 - Ds) * (1 + 1 / (1 - Ds)) ≠ 0)
    (hne1 : 1 - Ds ≠ 0) (hne2 : 2 * (1 - Ds) ≠ 0) :
    (1 + 1 / (1 - Ds) - 1) / (Ds + (1 - Ds) * (1 + 1 / (1 - Ds))) = 1 / (2 * (1 - Ds)) := by
  field_simp
  ring

/-- At the selectivity Ds/(1 + Ds), the pressure contrast is half of −1/Ds. -/
theorem contrast_at_lower_crossover_selectivity (Ds : ℝ) (hDs : 0 < Ds) (hne : Ds + (1 - Ds) * (Ds / (1 + Ds)) ≠ 0) :
    (Ds / (1 + Ds) - 1) / (Ds + (1 - Ds) * (Ds / (1 + Ds))) = (-1) / (2 * Ds) := by
  field_simp
  ring

/-- Exchanging the two materials, that is, replacing Ds by 1 − Ds and Ss by 1/Ss, turns the pressure contrast into its negative. -/
theorem exchanging_materials_negates_contrast (Ss Ds : ℝ) (hSs : 0 < Ss) (hDs : 0 < Ds) (hne : 1 - Ds + Ds / Ss ≠ 0)
    (hne1 : Ds + (1 - Ds) * Ss ≠ 0) :
    (1 / Ss - 1) / (1 - Ds + Ds / Ss) = (-(Ss - 1)) / (Ds + (1 - Ds) * Ss) := by
  field_simp
  ring

/-- With b = 1 − 1/Ss, the pressure contrast equals b/(1 − b·Ds). -/
theorem contrast_in_terms_of_one_minus_inverse_selectivity (Ss Ds : ℝ) (hSs : 0 < Ss) (hDs : 0 < Ds) (hne : Ds + (1 - Ds) * Ss ≠ 0)
    (hne1 : 1 - (1 - 1 / Ss) * Ds ≠ 0) :
    (Ss - 1) / (Ds + (1 - Ds) * Ss) = (1 - 1 / Ss) / (1 - (1 - 1 / Ss) * Ds) := by
  field_simp
  ring

end PressureSharingOnAPolishedArray
